import Mathlib

/-!
# Repeated escape attempts of a hot carrier at a silicide–silicon barrier

A classical hot carrier in a parabolic band crosses a thin silicide film on straight paths and can be lost by inelastic scattering. At the barrier to silicon, a flat step conserving parallel momentum with equal effective masses, it escapes or is reflected specularly. The outer face returns it with unchanged energy in a fresh Lambert-distributed direction. The first approach starts likewise, so every encounter with the barrier has the same odds.

Here p is the escape probability at one encounter, and w the probability that a failed encounter is followed by another. The total escape probability is Q = p/(1 − w(1 − p)).

Further, b is the kinetic energy at the Fermi level, y the barrier height from that level, and x the carrier's energy above the barrier top. Escape requires a direction cosine to the film normal above μc, where μc² = (b + y)/(b + y + x).
-/

open Real

namespace RepeatedEscapeAttemptsOfAHot

/-- With r = w(1 − p) ≠ 1, the probabilities p, pr, pr² and pr³ of escape at the first four encounters add up to p(1 − r⁴)/(1 − r). -/
theorem escape_within_four_encounters (p w : ℝ) (hp : 0 < p) (hw : 0 < w) (hne : 1 - w * (1 - p) ≠ 0) :
    p + p * w * (1 - p) + p * (w * (1 - p)) ^ 2 + p * (w * (1 - p)) ^ 3 = p * (1 - (w * (1 - p)) ^ 4) / (1 - w * (1 - p)) := by
  field_simp
  ring

/-- The total escape probability p/(1 − w(1 − p)) and the total loss probability (1 − p)(1 − w)/(1 − w(1 − p)) add up to one, provided their denominator is nonzero. -/
theorem escape_and_loss_sum_to_one (p w : ℝ) (hp : 0 < p) (hw : 0 < w) (hne : 1 - w * (1 - p) ≠ 0) :
    p / (1 - w * (1 - p)) + (1 - p) * (1 - w) / (1 - w * (1 - p)) = 1 := by
  field_simp
  ring

/-- The expression 1/(1 − μc²), which is the enhancement Q/p without inelastic loss, equals (b + y + x)/x: the carrier's kinetic energy in the film divided by its energy above the barrier top. -/
theorem ballistic_enhancement_as_energy_ratio (x y b : ℝ) (hx : 0 < x) (hy : 0 < y) (hb : 0 < b) (hne : 1 - (b + y) / (b + y + x) ≠ 0) :
    1 / (1 - (b + y) / (b + y + x)) = (b + y + x) / x := by
  grind

/-- The total escape probability Q = p/(1 − w(1 − p)), with nonzero denominator, satisfies p + (1 − p)wQ = Q. The two terms are escape at the first encounter, and failure followed by return and later escape. -/
theorem total_escape_eq_first_plus_later_escape (p w : ℝ) (hp : 0 < p) (hw : 0 < w) (hne : 1 - w * (1 - p) ≠ 0) :
    p + (1 - p) * w * p / (1 - w * (1 - p)) = p / (1 - w * (1 - p)) := by
  grind

end RepeatedEscapeAttemptsOfAHot
